import Mathlib

/-!
# Pólya's inventory: cycle indices of a three-site ring and of the octahedron

Each site of a rigid frame holds one species, a label without orientation or handedness. Arrangements related by a symmetry group count as the same. The cycle index is the group average of ∏ xₖ^jₖ, where jₖ counts an operation's cycles of length k on the sites. Pólya's theorem, assumed here, substitutes for xₖ the sum of the k-th powers of the species weights; each coefficient then counts the distinct arrangements of one composition. Setting every xₖ to the number of species, m, gives the total.

The symbols wa, wb, wc are the weights of three species, with p1 = wa + wb + wc and p3 = wa³ + wb³ + wc³. Three sites permuted cyclically have cycle index (x₁³ + 2x₃)/3. The 24 rotations of an octahedron, acting on its six vertices, have (x₁⁶ + 6x₁²x₄ + 3x₁²x₂² + 6x₂³ + 8x₃²)/24.
-/

open Real

namespace PLyaSInventoryCycleIndices

/-- For three species with positive weights, the inventory (p1³ + 2·p3)/3 of three cyclically permuted sites expands into the ten cubic monomials in wa, wb, wc. The monomial wa·wb·wc has coefficient 2, and each of the others has coefficient 1. -/
theorem three_site_cyclic_inventory_expansion (wa wb wc p1 p3 : ℝ) (hwa : 0 < wa) (hwb : 0 < wb) (hwc : 0 < wc)
    (ep1 : p1 = wa + wb + wc) (ep3 : p3 = wa ^ 3 + wb ^ 3 + wc ^ 3) :
    (p1 ^ 3 + 2 * p3) / 3 = wa ^ 3 + wb ^ 3 + wc ^ 3 + wa ^ 2 * wb + wa ^ 2 * wc + wb ^ 2 * wa + wb ^ 2 * wc + wc ^ 2 * wa + wc ^ 2 * wb + 2 * wa * wb * wc := by
  subst ep3 ep1
  ring

/-- With every variable set to m > 0, the cycle index of the octahedron's rotations on its six vertices equals (m⁶ + 3m⁴ + 12m³ + 8m²)/24. -/
theorem octahedral_rotation_cycle_index_at_m_species (m : ℝ) (hm : 0 < m) :
    (m ^ 6 + 6 * m ^ 2 * m + 3 * m ^ 2 * m ^ 2 + 6 * m ^ 3 + 8 * m ^ 2) / 24 = (m ^ 6 + 3 * m ^ 4 + 12 * m ^ 3 + 8 * m ^ 2) / 24 := by
  ring

end PLyaSInventoryCycleIndices
